import Mathlib

/-!
# Precursor-mediated sticking of dichlorosilane

An incident SiH₂Cl₂ molecule is trapped in a precursor state with temperature-independent probability al. A fixed fraction th of the surface sites is blocked. The precursor desorbs from any site at rate kd, reacts irreversibly on free sites at rate ka, and hops to each neighbour at rate w. On a cluster of N mutually neighbouring sites, hh = N·w, and Smod is the sticking probability (the fraction of incident molecules chemisorbed). Den is the common denominator of the reaction probabilities starting from free and blocked sites. Sclean is the clean-surface sticking probability, Sgen the fast-hopping limit of Smod, and Kfac the factor governing the coverage dependence of Smod/Sclean.

The variable tt is the thermal energy kB·T. The Arrhenius desorption and reaction rates kdT and kaT have prefactors vd and va and barriers ed and ea; SgenT is Sgen with these rates.
-/

open Real

namespace PrecursorMediatedStickingOfDichlorosilane

/-- The cluster's sticking probability averaged over the landing site, al·ka·(1 − th)·(hh + kd)/Den, equals the closed form al·ka·(1 − th)/[ka·(1 − th) + kd + th·ka·kd/(hh + kd)]. -/
theorem cluster_sticking_closed_form (ka kd hh al th Den Smod : ℝ) (hka : 0 < ka) (hkd : 0 < kd) (hhh : 0 < hh) (hal : 0 < al)
    (hth : 0 < th) (hne : ka * (1 - th) + kd + th * ka * kd / (hh + kd) ≠ 0) (hne1 : Den ≠ 0)
    (eDen : Den = ka * (kd + hh * (1 - th)) + kd * (hh + kd))
    (eSmod : Smod = al * ka * (1 - th) / (ka * (1 - th) + kd + th * ka * kd / (hh + kd))) :
    al * ka * (1 - th) * (hh + kd) / Den = Smod := by
  subst eSmod eDen
  field_simp
  ring

/-- At zero coverage the cluster's sticking formula reduces to Sclean = al·ka/(ka + kd), which does not contain the hopping rate. -/
theorem clean_surface_sticking_independent_of_hopping (ka kd hh al Sclean : ℝ) (hka : 0 < ka) (hkd : 0 < kd) (hhh : 0 < hh) (hal : 0 < al)
    (hne : ka * (1 - 0) + kd + 0 * ka * kd / (hh + kd) ≠ 0)
    (eSclean : Sclean = al * ka / (ka + kd)) :
    al * ka * (1 - 0) / (ka * (1 - 0) + kd + 0 * ka * kd / (hh + kd)) = Sclean := by
  subst eSclean
  ring

/-- The cluster's sticking probability relative to its clean-surface value is (1 − th)/(1 − th + Kfac·th), where Kfac = [kd/(ka + kd)]·[1 + ka/(hh + kd)]. -/
theorem relative_sticking_versus_coverage (ka kd hh al th Kfac Sclean Smod : ℝ) (hka : 0 < ka) (hkd : 0 < kd) (hhh : 0 < hh)
    (hal : 0 < al) (hth : 0 < th) (hne : ka * (1 - th) + kd + th * ka * kd / (hh + kd) ≠ 0)
    (hne1 : 1 - th + Kfac * th ≠ 0) (eKfac : Kfac = kd / (ka + kd) * (1 + ka / (hh + kd)))
    (eSclean : Sclean = al * ka / (ka + kd))
    (eSmod : Smod = al * ka * (1 - th) / (ka * (1 - th) + kd + th * ka * kd / (hh + kd))) :
    Smod / Sclean = (1 - th) / (1 - th + Kfac * th) := by
  subst eSmod eSclean eKfac
  field_simp
  ring

/-- For an immobile precursor (hh = 0), the expression for Kfac equals 1. -/
theorem coverage_factor_eq_one_without_hopping (ka kd : ℝ) (hka : 0 < ka) (hkd : 0 < kd) (hne : 0 + kd ≠ 0) :
    kd / (ka + kd) * (1 + ka / (0 + kd)) = 1 := by
  field_simp
  ring

/-- For an immobile precursor (hh = 0), the cluster's sticking formula equals the clean-surface value times the fraction of free sites, Sclean·(1 − th). -/
theorem immobile_precursor_sticking_linear_in_coverage (ka kd al th Sclean : ℝ) (hka : 0 < ka) (hkd : 0 < kd) (hal : 0 < al) (hth : 0 < th)
    (hne : ka * (1 - th) + kd + th * ka * kd / (0 + kd) ≠ 0) (hne1 : 0 + kd ≠ 0)
    (eSclean : Sclean = al * ka / (ka + kd)) :
    al * ka * (1 - th) / (ka * (1 - th) + kd + th * ka * kd / (0 + kd)) = Sclean * (1 - th) := by
  subst eSclean
  grind

/-- With fast hopping, the fraction of the clean-surface sticking that is lost at coverage th is th·kd/[ka·(1 − th) + kd]. -/
theorem fast_hopping_fractional_sticking_loss (ka kd al th Sclean Sgen : ℝ) (hka : 0 < ka) (hkd : 0 < kd) (hal : 0 < al) (hth : 0 < th)
    (hne : ka * (1 - th) + kd ≠ 0) (eSclean : Sclean = al * ka / (ka + kd))
    (eSgen : Sgen = al * ka * (1 - th) / (ka * (1 - th) + kd)) :
    1 - Sgen / Sclean = th * kd / (ka * (1 - th) + kd) := by
  subst eSgen eSclean
  field_simp
  ring

/-- The trapping probability divided by the cluster's sticking probability equals 1 + kd/[ka·(1 − th)] + [th/(1 − th)]·kd/(hh + kd). -/
theorem reciprocal_cluster_sticking (ka kd hh al th Smod : ℝ) (hka : 0 < ka) (hkd : 0 < kd) (hhh : 0 < hh) (hal : 0 < al)
    (hth : 0 < th) (hne : ka * (1 - th) + kd + th * ka * kd / (hh + kd) ≠ 0)
    (hne1 : Smod ≠ 0) (hne2 : ka * (1 - th) ≠ 0) (hne3 : 1 - th ≠ 0)
    (eSmod : Smod = al * ka * (1 - th) / (ka * (1 - th) + kd + th * ka * kd / (hh + kd))) :
    al / Smod = 1 + kd / (ka * (1 - th)) + th / (1 - th) * kd / (hh + kd) := by
  subst eSmod
  field_simp

/-- With Arrhenius rates and fixed coverage, the derivative of the fast-hopping sticking probability with respect to the thermal energy tt, divided by that probability, equals −(1 − SgenT/al)·(ed − ea)/tt². -/
theorem fast_hopping_sticking_log_derivative_in_thermal_energy (al th ed ea vd va tt kaT kdT SgenT : ℝ) (hal : 0 < al) (hth : 0 < th) (hed : 0 < ed)
    (hea : 0 < ea) (hvd : 0 < vd) (hva : 0 < va) (htt : 0 < tt)
    (hne : kaT * (1 - th) + kdT ≠ 0) (hne1 : SgenT ≠ 0)
    (hne2 : va * exp ((-ea) / tt) * (1 - th) + vd * exp ((-ed) / tt) ≠ 0)
    (ekaT : kaT = va * exp ((-ea) / tt)) (ekdT : kdT = vd * exp ((-ed) / tt))
    (eSgenT : SgenT = al * kaT * (1 - th) / (kaT * (1 - th) + kdT)) :
    deriv (fun tt ↦ al * (va * exp ((-ea) / tt)) * (1 - th) / (va * exp ((-ea) / tt) * (1 - th) + vd * exp ((-ed) / tt))) tt / SgenT = (-(1 - SgenT / al)) * (ed - ea) / tt ^ 2 := by
  subst eSgenT ekdT ekaT
  have hder : HasDerivAt (fun tt ↦ al * (va * exp ((-ea) / tt)) * (1 - th) / (va * exp ((-ea) / tt) * (1 - th) + vd * exp ((-ed) / tt))) _ tt :=
    (((((hasDerivAt_const _ (-ea)).fun_div (hasDerivAt_id' _) (by positivity)).exp.const_mul va).const_mul al).mul_const (1 - th)).fun_div (((((hasDerivAt_const _ (-ea)).fun_div (hasDerivAt_id' _) (by positivity)).exp.const_mul va).mul_const (1 - th)).fun_add (((hasDerivAt_const _ (-ed)).fun_div (hasDerivAt_id' _) (by positivity)).exp.const_mul vd)) hne2
  rw [hder.deriv]
  grind

end PrecursorMediatedStickingOfDichlorosilane
